import Mathlib

/-!
# Rushbrooke and Widom relations from the renormalisation-group exponents

Consider a spin system of dimension D near a renormalisation-group fixed point with two relevant scaling fields, the reduced temperature t and the ordering field h. In the linearised map, with irrelevant fields set to zero, a change of length scale by b multiplies t by b^Yt and h by b^Yh; Yt and Yh are the thermal and field exponents.

The critical exponents describe the singular heat capacity (∼ |t|^(−α)), the spontaneous order parameter (∼ (−t)^β), the susceptibility (∼ |t|^(−γ)) and the order parameter at t = 0 (∼ h^(1/δ)). For 0 < Yt < D and D/2 < Yh < D, scaling of the singular free energy with non-zero amplitudes gives

α = 2 − D/Yt, β = (D − Yh)/Yt, γ = (2Yh − D)/Yt, δ = Yh/(D − Yh).

These expressions are taken as premises; the theorems are algebraic identities between them.
-/

open Real

namespace RushbrookeAndWidomRelationsFromThe

/-- For positive D, Yt and Yh, the exponents α = 2 − D/Yt, β = (D − Yh)/Yt and γ = (2Yh − D)/Yt satisfy the Rushbrooke relation α + 2β + γ = 2. -/
theorem rushbrooke_relation_of_rg_exponents (D Yt Yh : ℝ) (hD : 0 < D) (hYt : 0 < Yt) (hYh : 0 < Yh) :
    2 - D / Yt + 2 * (D - Yh) / Yt + (2 * Yh - D) / Yt = 2 := by
  ring

/-- For positive D, Yt and Yh with Yh ≠ D, the exponents β = (D − Yh)/Yt, δ = Yh/(D − Yh) and γ = (2Yh − D)/Yt satisfy the Widom relation β(δ − 1) = γ. -/
theorem widom_relation_of_rg_exponents (D Yt Yh : ℝ) (hD : 0 < D) (hYt : 0 < Yt) (hYh : 0 < Yh) (hne : D - Yh ≠ 0) :
    (D - Yh) / Yt * (Yh / (D - Yh) - 1) = (2 * Yh - D) / Yt := by
  field_simp
  ring

end RushbrookeAndWidomRelationsFromThe
